import Mathlib

/-!
# Germanium balance in a well-mixed reaction layer during etching of graded SiGe

A planar etch front advances through SiGe of constant atom density. The solid's germanium fraction is ys above a graded region, falls linearly across its width Ls with slope −gs (gs = ys/Ls), and is zero below. The surface lies at depth zs, measured from the top of the grade. Etching proceeds through a well-mixed layer of constant thickness ws, assumed steady before its lower face reaches the grade. The germanium fraction u of the departing atoms is a constant s times the layer's fraction, and ls = ws/s is the etched distance over which the layer retains germanium. Germanium conservation reads ls·du/dzs + u = y(zs + ws), where y(zs + ws) is the solid's fraction at the layer's lower face. uramp denotes u while that face is within the grade, utail once it is in pure silicon.
-/

open Real

namespace GermaniumBalanceInAWellMixed

/-- For zs > 0, the outgoing germanium fraction uramp = ys − gs·(zs + ws − ls·(1 − exp(−(zs + ws)/ls))) satisfies ls·d(uramp)/dzs + uramp = ys − gs·(zs + ws), the germanium balance for a layer fed by the linear grade. -/
theorem ramp_fraction_satisfies_germanium_balance (zs ls ws gs ys uramp : ℝ) (hzs : 0 < zs) (hls : 0 < ls) (hws : 0 < ws) (hgs : 0 < gs)
    (hys : 0 < ys)
    (euramp : uramp = ys - gs * (zs + ws - ls * (1 - exp ((-(zs + ws)) / ls)))) :
    ls * deriv (fun zs ↦ ys - gs * (zs + ws - ls * (1 - exp ((-(zs + ws)) / ls)))) zs + uramp = ys - gs * (zs + ws) := by
  subst euramp
  have hder : HasDerivAt (fun zs ↦ ys - gs * (zs + ws - ls * (1 - exp ((-(zs + ws)) / ls)))) _ zs :=
    ((((hasDerivAt_id' _).add_const ws).fun_sub (((((hasDerivAt_id' _).add_const ws).fun_neg.div_const ls).exp.const_sub 1).const_mul ls)).const_mul gs).const_sub ys
  rw [hder.deriv]
  field_simp
  ring

/-- At zs = −ws, where the lower face of the layer touches the top of the grade, the expression for uramp equals the germanium fraction ys of the uniform alloy. -/
theorem ramp_fraction_starts_at_alloy_fraction (ls ws gs ys : ℝ) (hls : 0 < ls) (hws : 0 < ws) (hgs : 0 < gs) (hys : 0 < ys) :
    ys - gs * ((-ws) + ws - ls * (1 - exp ((-((-ws) + ws)) / ls))) = ys := by
  norm_num

/-- For zs > 0, the outgoing germanium fraction utail = gs·ls·(1 − exp(−Ls/ls))·exp(−(zs + ws − Ls)/ls) satisfies ls·d(utail)/dzs = −utail, the germanium balance for a layer fed by pure silicon. -/
theorem tail_fraction_satisfies_balance_in_silicon (zs ls ws gs Ls utail : ℝ) (hzs : 0 < zs) (hls : 0 < ls) (hws : 0 < ws) (hgs : 0 < gs)
    (hLs : 0 < Ls)
    (eutail : utail = gs * ls * (1 - exp ((-Ls) / ls)) * exp ((-(zs + ws - Ls)) / ls)) :
    ls * deriv (fun zs ↦ gs * ls * (1 - exp ((-Ls) / ls)) * exp ((-(zs + ws - Ls)) / ls)) zs = -utail := by
  subst eutail
  have hder : HasDerivAt (fun zs ↦ gs * ls * (1 - exp ((-Ls) / ls)) * exp ((-(zs + ws - Ls)) / ls)) _ zs :=
    ((((hasDerivAt_id' _).add_const ws).sub_const Ls).fun_neg.div_const ls).exp.const_mul (gs * ls * (1 - exp ((-Ls) / ls)))
  rw [hder.deriv]
  field_simp

end GermaniumBalanceInAWellMixed
